import Mathlib

/-!
# Fourier-transformed pair interaction of an fcc alloy at selected wavevectors

A binary fcc alloy of atoms A and B has pair interactions V = V_AA + V_BB − 2V_AB, built from the pair energies, in the first two neighbour shells only. V1 is the value of V for each of the 12 first neighbours, and V2 that for each of the 6 second neighbours. V(k) is the sum of V(R) cos(k·R) over these neighbours, with k = (2π/a)(h₁, h₂, h₃) and a the cubic lattice parameter.

Where r appears, V1 > 0 and r = V2/V1. With xᵢ = cos(πhᵢ), the interaction in units of V1 is then V(k)/V1 = 4(x₁x₂ + x₂x₃ + x₃x₁) + 4r(x₁² + x₂² + x₃²) − 6r.
-/

open Real

namespace FourierTransformedPairInteractionOfAn

/-- At k = (0 0 0), the cosine sum over the two neighbour shells gives V(k) = 12V1 + 6V2. -/
theorem interaction_at_gamma (V1 V2 : ℝ) :
    V1 * (2 * (cos (π * (0 + 0)) + cos (π * (0 - 0)) + cos (π * (0 + 0)) + cos (π * (0 - 0)) + cos (π * (0 + 0)) + cos (π * (0 - 0)))) + V2 * (2 * (cos (2 * π * 0) + cos (2 * π * 0) + cos (2 * π * 0))) = 12 * V1 + 6 * V2 := by
  simp
  ring

/-- At the X point (1 0 0), the cosine sum over the two neighbour shells gives V(k) = −4V1 + 6V2. -/
theorem interaction_at_x_point (V1 V2 : ℝ) :
    V1 * (2 * (cos (π * (1 + 0)) + cos (π * (1 - 0)) + cos (π * (0 + 0)) + cos (π * (0 - 0)) + cos (π * (0 + 1)) + cos (π * (0 - 1)))) + V2 * (2 * (cos (2 * π * 1) + cos (2 * π * 0) + cos (2 * π * 0))) = (-4) * V1 + 6 * V2 := by
  simp
  ring

/-- For r > 0, inserting x₁ = −1/r and x₂ = x₃ = 1 into the formula for V(k)/V1 gives 4 + 2r − 4/r. -/
theorem interaction_for_one_cosine_neg_inv_r (r : ℝ) (hr : 0 < r) :
    4 * ((-1) / r * 1 + 1 * 1 + 1 * ((-1) / r)) + 4 * r * (((-1) / r) ^ 2 + 1 ^ 2 + 1 ^ 2) - 6 * r = 4 + 2 * r - 4 / r := by
  field_simp
  ring

/-- For r > 0, inserting x₁ = x₂ = −1/(1 + 2r) and x₃ = 1 into the formula for V(k)/V1 gives −2r − 4/(1 + 2r). -/
theorem interaction_for_two_equal_cosines (r : ℝ) (hr : 0 < r) :
    4 * ((-1) / (1 + 2 * r) * ((-1) / (1 + 2 * r)) + (-1) / (1 + 2 * r) * 1 + 1 * ((-1) / (1 + 2 * r))) + 4 * r * (((-1) / (1 + 2 * r)) ^ 2 + ((-1) / (1 + 2 * r)) ^ 2 + 1 ^ 2) - 6 * r = (-2) * r - 4 / (1 + 2 * r) := by
  field_simp
  ring

/-- For r > 0, the value of V(k)/V1 at x₁ = x₂ = −1/(1 + 2r), x₃ = 1 minus the value −4 + 2r at the W point (1 ½ 0) equals 4r(1 − 2r)/(1 + 2r). -/
theorem two_equal_cosines_height_above_w_point (r : ℝ) (hr : 0 < r) :
    (-2) * r - 4 / (1 + 2 * r) - ((-4) + 2 * r) = 4 * r * (1 - 2 * r) / (1 + 2 * r) := by
  field_simp
  ring

/-- For r > 0, the value of V(k)/V1 at x₁ = x₂ = −1/(1 + 2r), x₃ = 1 minus the value −6r at the L point (½ ½ ½) equals 4(2r − 1)(r + 1)/(1 + 2r). -/
theorem two_equal_cosines_height_above_l_point (r : ℝ) (hr : 0 < r) :
    (-2) * r - 4 / (1 + 2 * r) + 6 * r = 4 * (2 * r - 1) * (r + 1) / (1 + 2 * r) := by
  field_simp
  ring

end FourierTransformedPairInteractionOfAn
